import Mathlib

/-!
# Dissolved silica in the sump of a recirculating scrubber

A scrubber hydrolyses SiF₄, supplying dissolved silicon at the constant molar rate r to a well-mixed liquid of constant volume v. Blowdown drains liquid at the volume flow b, evaporation removes water alone at the volume flow ev, and make-up water replaces both. No silica is assumed to deposit. With silicon-free make-up, the total dissolved silicon concentration C obeys v·dC/dt = r − b·C, where t is time and ci is the initial concentration. If the make-up carries silicon at the concentration cm, the supply becomes r + (b + ev)·cm, and the steady concentration is this supply divided by b. The symbol s0 denotes the margin C_sat − cm, where C_sat is the total dissolved silicon concentration at saturation with amorphous silica. All these quantities are positive.
-/

open Real

namespace DissolvedSilicaInTheSumpOf

/-- The concentration C(t) = ci·exp(−b·t/v) + (r/b)·(1 − exp(−b·t/v)) satisfies the deposition-free silicon balance v·dC/dt = r − b·C at every time t > 0. -/
theorem exponential_relaxation_satisfies_silicon_balance (r b v t ci : ℝ) (hr : 0 < r) (hb : 0 < b) (hv : 0 < v) (ht : 0 < t) (hci : 0 < ci) :
    v * deriv (fun t ↦ ci * exp ((-b) * t / v) + r / b * (1 - exp ((-b) * t / v))) t = r - b * (ci * exp ((-b) * t / v) + r / b * (1 - exp ((-b) * t / v))) := by
  have hder : HasDerivAt (fun t ↦ ci * exp ((-b) * t / v) + r / b * (1 - exp ((-b) * t / v))) _ t :=
    ((((hasDerivAt_id' _).const_mul (-b)).div_const v).exp.const_mul ci).fun_add (((((hasDerivAt_id' _).const_mul (-b)).div_const v).exp.const_sub 1).const_mul (r / b))
  rw [hder.deriv]
  field_simp
  ring

/-- When the make-up carries silicon and the blowdown is b = (r + ev·cm)/s0, the steady concentration (r + (b + ev)·cm)/b equals cm + s0, which is the saturation concentration C_sat. -/
theorem threshold_blowdown_with_silica_in_makeup_gives_saturation (r s0 cm ev : ℝ) (hr : 0 < r) (hs0 : 0 < s0) (hcm : 0 < cm) (hev : 0 < ev) :
    (r + ((r + ev * cm) / s0 + ev) * cm) / ((r + ev * cm) / s0) = cm + s0 := by
  field_simp
  ring

end DissolvedSilicaInTheSumpOf
